import Mathlib

/-!
# Depolarisation field of a ferroelectric film on a dielectric interlayer

A ferroelectric film, such as AlScN, lies on a dielectric interlayer, such as Al₂O₃. Both are uniform slabs, the ferroelectric has a fixed polarisation P > 0 along the film normal, there is no free charge in the films or at their interface, and the total voltage across the two films is zero. Fields are positive along P.

The symbols are: kf, the relative linear permittivity of the ferroelectric at fixed P; ki, the relative permittivity of the interlayer; x, the ferroelectric thickness divided by the interlayer thickness; w = P/ε₀; and v, the coercive field as a positive magnitude.

The field in the ferroelectric is −w/(kf + ki·x), the depolarisation field, and the field in the interlayer is w·x/(kf + ki·x).
-/

open Real

namespace DepolarisationFieldOfAFerroelectricFilm

/-- The derivative of the depolarisation field's magnitude w/(kf + ki·x) with respect to the thickness ratio x is −w·ki/(kf + ki·x)². -/
theorem deriv_depolarisation_field_magnitude (kf ki x w : ℝ) (hkf : 0 < kf) (hki : 0 < ki) (hx : 0 < x) (hw : 0 < w) :
    deriv (fun x ↦ w / (kf + ki * x)) x = (-w) * ki / (kf + ki * x) ^ 2 := by
  have hder : HasDerivAt (fun x ↦ w / (kf + ki * x)) _ x :=
    (hasDerivAt_const _ w).fun_div (((hasDerivAt_id' _).const_mul ki).const_add kf) (by positivity)
  rw [hder.deriv]
  ring

/-- The derivative of the interlayer field w·x/(kf + ki·x) with respect to the thickness ratio x is w·kf/(kf + ki·x)². -/
theorem deriv_interlayer_field (kf ki x w : ℝ) (hkf : 0 < kf) (hki : 0 < ki) (hx : 0 < x) (hw : 0 < w) :
    deriv (fun x ↦ w * x / (kf + ki * x)) x = w * kf / (kf + ki * x) ^ 2 := by
  have hder : HasDerivAt (fun x ↦ w * x / (kf + ki * x)) _ x :=
    ((hasDerivAt_id' _).const_mul w).fun_div (((hasDerivAt_id' _).const_mul ki).const_add kf) (by positivity)
  rw [hder.deriv]
  ring

/-- When the thickness ratio in the formula for the depolarisation field's magnitude is set to (w/v − kf)/ki, the formula gives the coercive field v. -/
theorem depolarisation_field_magnitude_eq_coercive_field (kf ki w v : ℝ) (hkf : 0 < kf) (hki : 0 < ki) (hw : 0 < w) (hv : 0 < v)
    (hne : kf + ki * ((w / v - kf) / ki) ≠ 0) :
    w / (kf + ki * ((w / v - kf) / ki)) = v := by
  grind

end DepolarisationFieldOfAFerroelectricFilm
